import Mathlib

/-!
# Debye–Hückel corrections to oxygen-vacancy equilibria in reduced TiO₂

Oxygen leaves a TiO₂ crystal as ideal O₂ gas, and charged vacancies and electrons remain as the only charged species. They are mobile point charges with Boltzmann statistics in an isotropic dielectric, and their screening is treated in the linearized Debye–Hückel approximation.

For two charged species, c1 and c2 are the number densities, z1 and z2 the magnitudes of the charges in units of the elementary charge, and l is the Bjerrum length e²/(4πεkT). The inverse screening length is κ = √(4πl(z1²c1 + z2²c2)).

For doubly charged vacancies, y is the electron density divided by its ideal value n₀ (all activity coefficients 1), and a = √(12πl³n₀) is the value of κl at that ideal density. In the pressure exponents, uu is κl at the actual densities.
-/

open Real

namespace DebyeHCkelCorrectionsToOxygen

/-- The derivative of the Debye–Hückel excess free-energy density −κ³/(12π), in units of kT, with respect to the density c1 is −z1²lκ/2. This is the Debye–Hückel expression for the logarithm of the activity coefficient of species 1. -/
theorem deriv_excess_free_energy_density_eq_log_activity_coeff (l c1 c2 z1 z2 : ℝ) (hl : 0 < l) (hc1 : 0 < c1) (hc2 : 0 < c2) (hz1 : 0 < z1)
    (hz2 : 0 < z2) :
    deriv (fun c1 ↦ (-(√(4 * π * l * (z1 ^ 2 * c1 + z2 ^ 2 * c2))) ^ 3) / (12 * π)) c1 = (-z1 ^ 2) * l * √(4 * π * l * (z1 ^ 2 * c1 + z2 ^ 2 * c2)) / 2 := by
  have hder : HasDerivAt (fun c1 ↦ (-(√(4 * π * l * (z1 ^ 2 * c1 + z2 ^ 2 * c2))) ^ 3) / (12 * π)) _ c1 :=
    ((((((hasDerivAt_id' _).const_mul (z1 ^ 2)).add_const (z2 ^ 2 * c2)).const_mul (4 * π * l)).sqrt (by positivity)).fun_pow 3).fun_neg.div_const (12 * π)
  rw [hder.deriv]
  field_simp
  ring

/-- The free-energy density of reduction with doubly charged vacancies, divided by 3n₀kT/2, is y(ln y − 1) − (2/3)a y^(3/2). Its derivative with respect to y is ln y − a√y. -/
theorem deriv_reduction_free_energy_density (y a : ℝ) (hy : 0 < y) (ha : 0 < a) :
    deriv (fun y ↦ y * (log y - 1) - 2 * a * (√y) ^ 3 / 3) y = log y - a * √y := by
  have hder : HasDerivAt (fun y ↦ y * (log y - 1) - 2 * a * (√y) ^ 3 / 3) _ y :=
    ((hasDerivAt_id' _).fun_mul (((hasDerivAt_id' _).log (by positivity)).sub_const 1)).fun_sub (((((hasDerivAt_id' _).sqrt (by positivity)).fun_pow 3).const_mul (2 * a)).div_const 3)
  rw [hder.deriv]
  field_simp
  ring

/-- For doubly charged vacancies with two electrons each, the exponent of the defect densities in the oxygen pressure, (−1/2)/(3 − 6uu/4), equals −1/(6(1 − uu/2)), provided the denominators are nonzero. -/
theorem pressure_exponent_doubly_charged_vacancies (uu : ℝ) (huu : 0 < uu) (hne : 3 - 6 * uu / 4 ≠ 0) (hne1 : 6 * (1 - uu / 2) ≠ 0) :
    (-1) / 2 / (3 - 6 * uu / 4) = (-1) / (6 * (1 - uu / 2)) := by
  grind

/-- For singly charged vacancies with one electron each, the exponent of the defect densities in the oxygen pressure, (−1/2)/(2 − 2uu/4), equals −1/(4(1 − uu/4)), provided the denominators are nonzero. -/
theorem pressure_exponent_singly_charged_vacancies (uu : ℝ) (huu : 0 < uu) (hne : 2 - 2 * uu / 4 ≠ 0) (hne1 : 4 * (1 - uu / 4) ≠ 0) :
    (-1) / 2 / (2 - 2 * uu / 4) = (-1) / (4 * (1 - uu / 4)) := by
  field_simp
  ring

end DebyeHCkelCorrectionsToOxygen
